import Mathlib

/-!
# Current step from single-electron capture at a grain boundary

A grain boundary crossing a channel holds ns trapped electrons (ns is treated as real). In one-dimensional electrostatics with abrupt depletion edges, they create a barrier E = Es·ns², where Es is the one-electron barrier. The thermal energy kT is th, and gs = Es/th. At low boundary voltage, thermionic emission gives the boundary resistance Rb = R0·exp(E/th), in series with the remaining resistance Rs. R0, Rs and the total voltage V are independent of ns, and rs = R0/Rs. The current in units of V/Rs is 1/(1 + rs·exp(E/th)). The boundary's resistance share before capture is f = Rb/(Rb + Rs). Capturing one more electron raises E/th by x, so the current falls by the fraction S = f·(exp(x) − 1)/(1 + f·(exp(x) − 1)).
-/

open Real

namespace CurrentStepFromSingleElectronCapture

/-- Going from ns to ns + 1 trapped electrons raises the barrier in units of kT, gs·ns², by 2·gs·ns·(1 + 1/(2·ns)). -/
theorem reduced_barrier_increment_per_electron (ns gs : ℝ) (hns : 0 < ns) (hgs : 0 < gs) :
    gs * (ns + 1) ^ 2 - gs * ns ^ 2 = 2 * gs * ns * (1 + 1 / (2 * ns)) := by
  field_simp
  ring

/-- At fixed resistance share f, the derivative of the fractional current step S with respect to x at x = 0 equals f. -/
theorem current_step_slope_at_zero_eq_resistance_share (f : ℝ) (hf : 0 < f) (hne : 1 + f * (exp 0 - 1) ≠ 0) :
    deriv (fun x ↦ f * (exp x - 1) / (1 + f * (exp x - 1))) 0 = f := by
  have hder : HasDerivAt (fun x ↦ f * (exp x - 1) / (1 + f * (exp x - 1))) _ 0 :=
    (((hasDerivAt_id' _).exp.sub_const 1).const_mul f).fun_div ((((hasDerivAt_id' _).exp.sub_const 1).const_mul f).const_add 1) (by positivity)
  rw [hder.deriv]
  norm_num

/-- The derivative of the logarithm of the normalised current with respect to the electron number ns is −2·f·E/(ns·th), where E = Es·ns² is the barrier and f = rs·exp(E/th)/(1 + rs·exp(E/th)) is the boundary's resistance share. -/
theorem log_current_derivative_wrt_occupancy (th ns rs Es : ℝ) (hth : 0 < th) (hns : 0 < ns) (hrs : 0 < rs) (hEs : 0 < Es) :
    deriv (fun ns ↦ log (1 / (1 + rs * exp (Es * ns ^ 2 / th)))) ns = (-2) * (rs * exp (Es * ns ^ 2 / th) / (1 + rs * exp (Es * ns ^ 2 / th))) * (Es * ns ^ 2) / (ns * th) := by
  have hder : HasDerivAt (fun ns ↦ log (1 / (1 + rs * exp (Es * ns ^ 2 / th)))) _ ns :=
    ((hasDerivAt_const _ 1).fun_div ((((((hasDerivAt_id' _).fun_pow 2).const_mul Es).div_const th).exp.const_mul rs).const_add 1) (by positivity)).log (by positivity)
  rw [hder.deriv]
  field_simp
  ring

/-- For resistance share f = 1, the fractional current step S equals 1 − exp(−x). -/
theorem current_step_at_full_resistance_share (x : ℝ) (hx : 0 < x) (hne : 1 + 1 * (exp x - 1) ≠ 0) :
    1 * (exp x - 1) / (1 + 1 * (exp x - 1)) = 1 - exp (-x) := by
  simp only [Real.exp_add, Real.exp_sub, Real.exp_neg]
  field_simp
  ring

end CurrentStepFromSingleElectronCapture
